import Mathlib

/-!
# Field energy and field division in a two-layer gate dielectric

Two flat dielectric layers lie between a semiconductor and a gate: an interlayer on the semiconductor (thickness d1, relative permittivity p1) and a high-k layer (d2, p2). The voltage across both is U, and e0 is the vacuum permittivity. Layers and interface hold no free charge, which gives the capacitive interlayer field F1 = U/(d1 + d2·p1/p2).

In the energy theorems, v is the voltage across the interlayer, W the field energy per area, and g1 and g2 are the layers' capacitances per area. In the theorem on a nonlinear dielectric, v is instead the electric field, and the displacement divided by e0 and the linear relative permittivity is v + b·v³, with constant b. For ohmic layers, y1 is the interlayer's conductivity and y1·p2/p1 that of the high-k layer.
-/

open Real

namespace FieldEnergyAndFieldDivisionIn

/-- The field energy per area is a squared term in the deviation of the interlayer voltage from g2·U/(g1 + g2), plus the energy per area of the two layer capacitances in series at voltage U. -/
theorem field_energy_eq_completed_square (d1 d2 p1 p2 U e0 v W g1 g2 : ℝ) (hd1 : 0 < d1) (hd2 : 0 < d2) (hp1 : 0 < p1)
    (hp2 : 0 < p2) (hU : 0 < U) (he0 : 0 < e0) (hv : 0 < v)
    (eW : W = e0 * p1 / (2 * d1) * v ^ 2 + e0 * p2 / (2 * d2) * (U - v) ^ 2)
    (eg1 : g1 = e0 * p1 / d1) (eg2 : g2 = e0 * p2 / d2) :
    W = (g1 + g2) / 2 * (v - g2 * U / (g1 + g2)) ^ 2 + g1 * g2 / (2 * (g1 + g2)) * U ^ 2 := by
  subst eg2 eg1 eW
  field_simp
  ring

/-- The derivative of the field energy per area with respect to the interlayer voltage is zero when that voltage is F1·d1, the value given by the capacitive field. -/
theorem field_energy_stationary_at_capacitive_division (d1 d2 p1 p2 U e0 F1 : ℝ) (hd1 : 0 < d1) (hd2 : 0 < d2) (hp1 : 0 < p1) (hp2 : 0 < p2)
    (hU : 0 < U) (he0 : 0 < e0) (eF1 : F1 = U / (d1 + d2 * p1 / p2)) :
    deriv (fun v ↦ e0 * p1 / (2 * d1) * v ^ 2 + e0 * p2 / (2 * d2) * (U - v) ^ 2) (F1 * d1) = 0 := by
  subst eF1
  have hder : HasDerivAt (fun v ↦ e0 * p1 / (2 * d1) * v ^ 2 + e0 * p2 / (2 * d2) * (U - v) ^ 2) _ (U / (d1 + d2 * p1 / p2) * d1) :=
    (((hasDerivAt_id' _).fun_pow 2).const_mul (e0 * p1 / (2 * d1))).fun_add ((((hasDerivAt_id' _).const_sub U).fun_pow 2).const_mul (e0 * p2 / (2 * d2)))
  rw [hder.deriv]
  field_simp
  ring

/-- For the scaled displacement v + b·v³, half the product of field and displacement has the derivative v + 2b·v³ with respect to the field. -/
theorem deriv_half_field_mul_displacement_of_cubic_dielectric (v b : ℝ) (hv : 0 < v) (hb : 0 < b) :
    deriv (fun v ↦ v * (v + b * v ^ 3) / 2) v = v + 2 * b * v ^ 3 := by
  have hder : HasDerivAt (fun v ↦ v * (v + b * v ^ 3) / 2) _ v :=
    ((hasDerivAt_id' _).fun_mul ((hasDerivAt_id' _).fun_add (((hasDerivAt_id' _).fun_pow 3).const_mul b))).div_const 2
  rw [hder.deriv]
  ring

/-- If the conductivities of the two layers are in the same ratio as their permittivities, the steady-state interlayer field under ohmic conduction equals the capacitive field F1. -/
theorem steady_ohmic_field_eq_capacitive_field (d1 d2 p1 p2 U y1 F1 : ℝ) (hd1 : 0 < d1) (hd2 : 0 < d2) (hp1 : 0 < p1) (hp2 : 0 < p2)
    (hU : 0 < U) (hy1 : 0 < y1) (eF1 : F1 = U / (d1 + d2 * p1 / p2)) :
    y1 * p2 / p1 * U / (y1 * d2 + y1 * p2 / p1 * d1) = F1 := by
  subst eF1
  field_simp
  ring

end FieldEnergyAndFieldDivisionIn
